import Mathlib

/-!
# Currie detection limit with a paired blank: net count statistics

A sample and a blank are counted for equal times, giving independent Poisson counts with means b + sg and b. Here b is the mean background count and sg the mean analyte count. The net count D, sample minus blank, has the cumulant generating function K(v) = ln⟨exp(vD)⟩ = (b + sg)(exp(v) − 1) + b(exp(−v) − 1), with real argument v. Its variance is sig² + sg, where sig = √(2b) is its standard deviation without analyte.

A detection is reported when D exceeds the fixed decision limit lc. In the normal approximation, a signal is missed with probability Φ(−g), where g = (sg − lc)/√(sig² + sg) and Φ is the standard normal distribution function. For equal false-positive and false-negative risks α, za is the upper quantile, 1 − Φ(za) = α, and the detection limit is za² + 2·za·sig.
-/

open Real

namespace CurrieDetectionLimitWithAPaired

/-- For positive background and signal, the cumulant generating function of the net count equals (2b + sg)(cosh v − 1) + sg·sinh v. -/
theorem net_count_cumulant_generating_function_hyperbolic_form (b sg v : ℝ) (hb : 0 < b) (hsg : 0 < sg) :
    (b + sg) * (exp v - 1) + b * (exp (-v) - 1) = (2 * b + sg) * (cosh v - 1) + sg * sinh v := by
  simp only [Real.sinh_eq, Real.cosh_eq, Real.tanh_eq_sinh_div_cosh]
  field_simp
  ring

/-- For positive background and signal, the first cumulant of the net count, the derivative of K with respect to v at v = 0, equals the mean analyte count sg. -/
theorem net_count_first_cumulant_eq_signal (b sg : ℝ) (hb : 0 < b) (hsg : 0 < sg) :
    deriv (fun v ↦ (b + sg) * (exp v - 1) + b * (exp (-v) - 1)) 0 = sg := by
  have hder : HasDerivAt (fun v ↦ (b + sg) * (exp v - 1) + b * (exp (-v) - 1)) _ 0 :=
    (((hasDerivAt_id' _).exp.sub_const 1).const_mul (b + sg)).fun_add (((hasDerivAt_id' _).fun_neg.exp.sub_const 1).const_mul b)
  rw [hder.deriv]
  norm_num

/-- For positive sg, sig and lc, the derivative of g = (sg − lc)/√(sig² + sg) with respect to the signal sg, at fixed sig and lc, is (2·sig² + sg + lc)/(2(√(sig² + sg))³). -/
theorem deriv_standardized_signal_excess_over_decision_limit (sg sig lc : ℝ) (hsg : 0 < sg) (hsig : 0 < sig) (hlc : 0 < lc) :
    deriv (fun sg ↦ (sg - lc) / √(sig ^ 2 + sg)) sg = (2 * sig ^ 2 + sg + lc) / (2 * (√(sig ^ 2 + sg)) ^ 3) := by
  have hder : HasDerivAt (fun sg ↦ (sg - lc) / √(sig ^ 2 + sg)) _ sg :=
    ((hasDerivAt_id' _).sub_const lc).fun_div (((hasDerivAt_id' _).const_add (sig ^ 2)).sqrt (by positivity)) (by positivity)
  rw [hder.deriv]
  field_simp
  rw [Real.sq_sqrt (by positivity)]
  ring

/-- The variance sig² + sg of the net count, evaluated at the equal-risk detection limit sg = za² + 2·za·sig, is the perfect square (sig + za)². -/
theorem variance_at_equal_risk_detection_limit_eq_square (za sig : ℝ) (hza : 0 < za) (hsig : 0 < sig) :
    sig ^ 2 + za ^ 2 + 2 * za * sig = (sig + za) ^ 2 := by
  ring

end CurrieDetectionLimitWithAPaired
